import Mathlib

/-!
# Dissolved Cu in Si with saturable cavity walls, and the effect of a miscounted wall area

A Si wafer holds a fixed amount of Cu, shared at equilibrium between a uniform dilute solution and identical, independent, single-occupancy sites on cavity walls, the only sinks. No silicide forms.

The symbols are positive concentrations: xs is total Cu and cs dissolved Cu per wafer volume; ks is the Langmuir constant, the dissolved concentration that fills half the sites; bs is the capacity, the number of wall sites per wafer volume; bws is the wrong capacity obtained by counting sites on the projected wafer area instead of the walls.

Cu conservation reads xs = cs + bs·cs/(ks + cs). The balance quadratic is cs² + (ks + bs − xs)·cs − ks·xs. The error factor is the dissolved concentration computed with bws divided by that computed with bs. For bws < xs < bs and sufficiently small ks, it is approximately (xs − bws)(bs − xs)/(ks·xs).
-/

open Real

namespace DissolvedCuInSiWithSaturable

/-- Dissolved plus wall-bound Cu minus total Cu, multiplied by the Langmuir denominator ks + cs, equals the balance quadratic. -/
theorem cu_balance_times_denominator_eq_quadratic (xs ks bs cs : ℝ) (hxs : 0 < xs) (hks : 0 < ks) (hbs : 0 < bs) (hcs : 0 < cs) :
    (cs + bs * cs / (ks + cs) - xs) * (ks + cs) = cs ^ 2 + (ks + bs - xs) * cs - ks * xs := by
  field_simp
  ring

/-- With the dissolved concentration set equal to the total concentration xs, the balance quadratic takes the value bs·xs. -/
theorem balance_quadratic_at_total_concentration (xs ks bs : ℝ) (hxs : 0 < xs) (hks : 0 < ks) (hbs : 0 < bs) :
    xs ^ 2 + (ks + bs - xs) * xs - ks * xs = bs * xs := by
  ring

/-- With no wall sites, the balance quadratic factors as (cs − xs)(cs + ks). -/
theorem balance_quadratic_factors_at_zero_capacity (xs ks cs : ℝ) (hxs : 0 < xs) (hks : 0 < ks) (hcs : 0 < cs) :
    cs ^ 2 + (ks + 0 - xs) * cs - ks * xs = (cs - xs) * (cs + ks) := by
  ring

/-- Write b = ks + bs − xs and take the dissolved concentration as C = (√(b² + 4·ks·xs) − b)/2. Its derivative with respect to the capacity bs, at fixed ks and xs, is −C/√(b² + 4·ks·xs). -/
theorem deriv_dissolved_cu_wrt_capacity (xs ks bs : ℝ) (hxs : 0 < xs) (hks : 0 < ks) (hbs : 0 < bs)
    (hne : √((ks + bs - xs) ^ 2 + 4 * ks * xs) ≠ 0) :
    deriv (fun bs ↦ (√((ks + bs - xs) ^ 2 + 4 * ks * xs) - (ks + bs - xs)) / 2) bs = (-((√((ks + bs - xs) ^ 2 + 4 * ks * xs) - (ks + bs - xs)) / 2)) / √((ks + bs - xs) ^ 2 + 4 * ks * xs) := by
  have hder : HasDerivAt (fun bs ↦ (√((ks + bs - xs) ^ 2 + 4 * ks * xs) - (ks + bs - xs)) / 2) _ bs :=
    (((((((hasDerivAt_id' _).const_add ks).sub_const xs).fun_pow 2).add_const (4 * ks * xs)).sqrt (by positivity)).fun_sub (((hasDerivAt_id' _).const_add ks).sub_const xs)).div_const 2
  rw [hder.deriv]
  field_simp
  ring

/-- The approximate error factor (xs − bws)(bs − xs)/(ks·xs) equals (bs + bws − xs − bs·bws/xs)/ks. -/
theorem approx_error_factor_expanded (xs ks bs bws : ℝ) (hxs : 0 < xs) (hks : 0 < ks) (hbs : 0 < bs) (hbws : 0 < bws) :
    (xs - bws) * (bs - xs) / (ks * xs) = (bs + bws - xs - bs * bws / xs) / ks := by
  field_simp
  ring

/-- The derivative of the approximate error factor with respect to the total Cu concentration xs, at fixed ks, bs and bws, is (bs·bws/xs² − 1)/ks. -/
theorem deriv_approx_error_factor_wrt_total_cu (xs ks bs bws : ℝ) (hxs : 0 < xs) (hks : 0 < ks) (hbs : 0 < bs) (hbws : 0 < bws) :
    deriv (fun xs ↦ (xs - bws) * (bs - xs) / (ks * xs)) xs = (bs * bws / xs ^ 2 - 1) / ks := by
  have hder : HasDerivAt (fun xs ↦ (xs - bws) * (bs - xs) / (ks * xs)) _ xs :=
    (((hasDerivAt_id' _).sub_const bws).fun_mul ((hasDerivAt_id' _).const_sub bs)).fun_div ((hasDerivAt_id' _).const_mul ks) (by positivity)
  rw [hder.deriv]
  field_simp
  ring

end DissolvedCuInSiWithSaturable
